import Mathlib

/-!
# Layer inversion of a silicide on polysilicon: scaling of the inversion time

In layer inversion, silicon diffuses steadily through a silicide from fine square columnar grains (side da) to coarse ones (fixed side da+db), driven by a small grain-boundary energy. The inversion time is proportional to hh·hx/(1/da − 1/(da+db)), with hh the silicide and hx the polysilicon thickness; lam scales lengths, and ee = db/da. In the boundary-area theorem, hh is instead a column's height.

Interface resistance multiplies the time by 1+Bs, where Bs = 2D/(κ·hh). The diffusivity D and interface transfer coefficient κ have activation energies Eb and Ek. In the thickness-exponent theorem, hx is instead 2D/κ.

Parabolic growth enlarges the fine grains by the fraction w in time t_g(2w+w²), t_g being the growth time. With rr the initial fine-to-coarse size ratio and G the growth-free inversion time over t_g, inversion ends at w = G_c(1−qq), where G ≤ G_c = (1−rr)/rr and qq = √(1−G/G_c).
-/

open Real

namespace LayerInversionOfASilicideOn

/-- For a square column of side da whose walls are each shared by two grains, the derivative of the boundary area with respect to the height hh, divided by that of the volume, is 2/da. -/
theorem boundary_area_per_added_volume (hh da : ℝ) (hhh : 0 < hh) (hda : 0 < da) (hne : deriv (fun hh ↦ da ^ 2 * hh) hh ≠ 0) :
    deriv (fun hh ↦ 4 * da * hh / 2) hh / deriv (fun hh ↦ da ^ 2 * hh) hh = 2 / da := by
  have hder1 : HasDerivAt (fun hh ↦ 4 * da * hh / 2) _ hh :=
    ((hasDerivAt_id' _).const_mul (4 * da)).div_const 2
  have hder2 : HasDerivAt (fun hh ↦ da ^ 2 * hh) _ hh :=
    (hasDerivAt_id' _).const_mul (da ^ 2)
  rw [hder1.deriv, hder2.deriv]
  field_simp
  ring

/-- Multiplying both layer thicknesses and both grain sizes by lam multiplies hh·hx/(1/da − 1/(da+db)), the geometric factor of the inversion time, by lam³. -/
theorem baseline_time_scales_with_cube_of_length (hh hx da db lam : ℝ) (hhh : 0 < hh) (hhx : 0 < hx) (hda : 0 < da) (hdb : 0 < db)
    (hlam : 0 < lam) (hne : 1 / (lam * da) - 1 / (lam * (da + db)) ≠ 0)
    (hne1 : 1 / da - 1 / (da + db) ≠ 0) :
    lam * hh * (lam * hx) / (1 / (lam * da) - 1 / (lam * (da + db))) = lam ^ 3 * hh * hx / (1 / da - 1 / (da + db)) := by
  field_simp

/-- With the grain size ratio written as r = 1/(1+ee), the factor 1/(1−r) in the inversion time equals (1+ee)/ee. -/
theorem time_factor_in_terms_of_grain_size_contrast (ee : ℝ) (hee : 0 < ee) (hne : 1 - 1 / (1 + ee) ≠ 0) :
    1 / (1 - 1 / (1 + ee)) = (1 + ee) / ee := by
  grind

/-- For a time proportional to hh+hx, where hx is the extra silicide thickness equivalent to the interfaces, the local exponent hh·∂ln(hh+hx)/∂hh equals 1/(1+hx/hh). -/
theorem thickness_exponent_with_interface_resistance (hh hx : ℝ) (hhh : 0 < hh) (hhx : 0 < hx) :
    hh * deriv (fun hh ↦ log (hh + hx)) hh = 1 / (1 + hx / hh) := by
  have hder : HasDerivAt (fun hh ↦ log (hh + hx)) _ hh :=
    ((hasDerivAt_id' _).add_const hx).log (by positivity)
  rw [hder.deriv]
  field_simp

/-- At w = (1−rr)/rr, where the fine grains have reached the size of the coarse ones, the time in units of t_g, 2w+w², equals 1/rr² − 1. -/
theorem time_at_grain_growth_threshold (rr : ℝ) (hrr : 0 < rr) :
    2 * (1 - rr) / rr + ((1 - rr) / rr) ^ 2 = 1 / rr ^ 2 - 1 := by
  field_simp
  ring

/-- The inversion time with grain growth, divided by its threshold value t_g(1/rr² − 1), has the derivative −2/(1+rr) with respect to qq at the threshold qq = 0. -/
theorem slope_of_relative_time_at_growth_threshold (rr : ℝ) (hrr : 0 < rr) (hne : 1 / rr ^ 2 - 1 ≠ 0) :
    deriv (fun qq ↦ ((1 + (1 - rr) / rr * (1 - qq)) ^ 2 - 1) / (1 / rr ^ 2 - 1)) 0 = (-2) / (1 + rr) := by
  have hder : HasDerivAt (fun qq ↦ ((1 + (1 - rr) / rr * (1 - qq)) ^ 2 - 1) / (1 / rr ^ 2 - 1)) _ 0 :=
    ((((((hasDerivAt_id' _).const_sub 1).const_mul ((1 - rr) / rr)).const_add 1).fun_pow 2).sub_const 1).div_const (1 / rr ^ 2 - 1)
  rw [hder.deriv]
  grind

/-- The weighted mean (Eb + Bs·Ek)/(1+Bs) of the activation energies for diffusion and interface transfer has the derivative Ek − Eb with respect to Bs at Bs = 0. -/
theorem activation_energy_slope_at_zero_interface_resistance (Eb Ek : ℝ) (hEb : 0 < Eb) (hEk : 0 < Ek) :
    deriv (fun Bs ↦ (Eb + Bs * Ek) / (1 + Bs)) 0 = Ek - Eb := by
  have hder : HasDerivAt (fun Bs ↦ (Eb + Bs * Ek) / (1 + Bs)) _ 0 :=
    (((hasDerivAt_id' _).mul_const Ek).const_add Eb).fun_div ((hasDerivAt_id' _).const_add 1) (by positivity)
  rw [hder.deriv]
  ring

end LayerInversionOfASilicideOn
